import Mathlib

/-!
# Impedance of a supply branch in parallel with a decoupling branch

An ideal voltage source feeds a node through a supply branch, a resistance R1 in series with an inductance L. A decoupling branch, a resistance R2 in series with a capacitance C, connects the same node to the return conductor. At the Laplace variable s, taken here as real and positive, the branch impedances are R1 + s·L and R2 + 1/(s·C). A load at the node sees the two branches in parallel, that is, an impedance equal to the product of the branch impedances divided by their sum. Zg denotes a quotient of polynomials in s for this impedance. Z is the impedance seen by the load when both branches have the same resistance R. All resistances, L and C are positive constants.
-/

open Real

namespace ImpedanceOfASupplyBranchIn

/-- The product of the two branch impedances divided by their sum equals (R1 + s·L)(1 + s·R2·C) / (1 + s·(R1 + R2)·C + s²·L·C). -/
theorem parallel_impedance_eq_polynomial_quotient (L C R1 R2 s Zg : ℝ) (hL : 0 < L) (hC : 0 < C) (hR1 : 0 < R1) (hR2 : 0 < R2) (hs : 0 < s)
    (eZg : Zg = (R1 + s * L) * (1 + s * R2 * C) / (1 + s * (R1 + R2) * C + s ^ 2 * L * C)) :
    (R1 + s * L) * (R2 + 1 / (s * C)) / (R1 + R2 + s * L + 1 / (s * C)) = Zg := by
  subst eZg
  field_simp
  ring

/-- With the same resistance R in both branches, the impedance of the parallel combination is R plus a quotient. Its numerator is L/C − R² and its denominator is the sum of the two branch impedances. -/
theorem equal_resistance_impedance_eq_resistance_add_quotient (L C R s Z : ℝ) (hL : 0 < L) (hC : 0 < C) (hR : 0 < R) (hs : 0 < s)
    (eZ : Z = (R + s * L) * (R + 1 / (s * C)) / (2 * R + s * L + 1 / (s * C))) :
    Z = R + (L / C - R ^ 2) / (2 * R + s * L + 1 / (s * C)) := by
  subst eZ
  field_simp
  ring

end ImpedanceOfASupplyBranchIn
